import Mathlib

/-!
# Hole diffusion through a recombining buffer layer

Holes enter an n-type semiconductor buffer layer at x = 0, diffuse and recombine in it, and reach a substrate at x = w. The model is one-dimensional and steady, with quasi-neutrality, low injection and a constant hole lifetime; hole drift is neglected. D is the hole diffusivity, w the buffer thickness, and L the hole diffusion length, the square root of D times the lifetime. S is the recombination velocity that represents the substrate: the hole flux at x = w is S times the excess hole density there. The function cosh((w − x)/L) + (S L/D) sinh((w − x)/L) is the excess hole density at x divided by its value at x = w. Hole flux means hole current density divided by the elementary charge, positive towards the substrate. Further, k = 1/L, u = w/L and s = S L/D.
-/

open Real

namespace HoleDiffusionThroughARecombiningBuffer

/-- For the excess hole density profile normalised to 1 at x = w, the diffusive hole flux at x = w equals S times the density there. -/
theorem density_profile_satisfies_substrate_condition (w L D S : ℝ) (hw : 0 < w) (hL : 0 < L) (hD : 0 < D) (hS : 0 < S) :
    (-D) * deriv (fun x ↦ cosh ((w - x) / L) + S * L / D * sinh ((w - x) / L)) w = S * (cosh ((w - w) / L) + S * L / D * sinh ((w - w) / L)) := by
  have hder : HasDerivAt (fun x ↦ cosh ((w - x) / L) + S * L / D * sinh ((w - x) / L)) _ w :=
    (((hasDerivAt_id' _).const_sub w).div_const L).cosh.fun_add ((((hasDerivAt_id' _).const_sub w).div_const L).sinh.const_mul (S * L / D))
  rw [hder.deriv]
  simp only [Real.sinh_eq, Real.cosh_eq, Real.tanh_eq_sinh_div_cosh]
  field_simp
  ring

/-- For the excess hole density profile normalised to 1 at x = w, the diffusive hole flux at the entrance x = 0 is (D/L) [sinh(w/L) + (S L/D) cosh(w/L)]. -/
theorem entrance_flux_of_density_profile (w L D S : ℝ) (hw : 0 < w) (hL : 0 < L) (hD : 0 < D) (hS : 0 < S) :
    (-D) * deriv (fun x ↦ cosh ((w - x) / L) + S * L / D * sinh ((w - x) / L)) 0 = D / L * (sinh (w / L) + S * L / D * cosh (w / L)) := by
  have hder : HasDerivAt (fun x ↦ cosh ((w - x) / L) + S * L / D * sinh ((w - x) / L)) _ 0 :=
    (((hasDerivAt_id' _).const_sub w).div_const L).cosh.fun_add ((((hasDerivAt_id' _).const_sub w).div_const L).sinh.const_mul (S * L / D))
  rw [hder.deriv]
  ring

/-- For S = D/L, the entrance hole flux per unit excess hole density at x = w equals (D/L) exp(w/L). -/
theorem entrance_flux_eq_exp_of_matched_substrate (w L D : ℝ) (hw : 0 < w) (hL : 0 < L) (hD : 0 < D) :
    D / L * (sinh (w / L) + cosh (w / L)) = D / L * exp (w / L) := by
  norm_num

/-- The entrance hole flux per unit excess hole density at x = w is D k sinh(k w) + S cosh(k w). Its derivative with respect to the inverse diffusion length k, at fixed D, S and w, is D sinh(k w) + D k w cosh(k w) + S w sinh(k w). -/
theorem deriv_entrance_flux_wrt_inverse_diffusion_length (w D S k : ℝ) (hw : 0 < w) (hD : 0 < D) (hS : 0 < S) (hk : 0 < k) :
    deriv (fun k ↦ D * k * sinh (k * w) + S * cosh (k * w)) k = D * sinh (k * w) + D * k * w * cosh (k * w) + S * w * sinh (k * w) := by
  have hder : HasDerivAt (fun k ↦ D * k * sinh (k * w) + S * cosh (k * w)) _ k :=
    (((hasDerivAt_id' _).const_mul D).fun_mul ((hasDerivAt_id' _).mul_const w).sinh).fun_add (((hasDerivAt_id' _).mul_const w).cosh.const_mul S)
  rw [hder.deriv]
  ring

/-- Per unit excess hole density at x = w, the excess hole density at the entrance is cosh u + s sinh u, and the entrance hole flux in units of D/L is sinh u + s cosh u. The sum of these two quantities is (1 + s) exp(u). -/
theorem entrance_density_ratio_add_scaled_flux_ratio_eq_exp (u s : ℝ) (hu : 0 < u) (hs : 0 < s) :
    cosh u + s * sinh u + sinh u + s * cosh u = (1 + s) * exp u := by
  simp only [Real.sinh_eq, Real.cosh_eq, Real.tanh_eq_sinh_div_cosh]
  field_simp
  ring

end HoleDiffusionThroughARecombiningBuffer
